import Mathlib

/-!
# Strain splitting of the valence band top in diamond-structure crystals: algebraic steps

Strain splits the fourfold valence band top of a diamond-structure crystal. To first order, the traceless Bir–Pikus Hamiltonian is H′ = −bΣqᵢeᵢᵢ − (d/√3)[(JxJy+JyJx)exy + cyclic], with angular-momentum-3/2 matrices J and qᵢ=Jᵢ²−5/4 summing to zero. Real numbers stand in for matrices.

bs, ds are the deformation potentials b, d; exx, eyy, ezz the diagonal strains. In the first theorem, u1, u2 stand for qz, (Jx²−Jy²)/√3, with coefficients c1, c2 in −H′. In the second, u1, u2, u3 stand for qx, qy, [nx·ny(JxJy+JyJx) + cyclic]; Xs is a uniaxial stress (tension positive) along (nx, ny, nz), with polar angle th and azimuth ph; sd, s12, s44 are the Hooke's-law compliances S₁₁−S₁₂, S₁₂, S₄₄. In the third, v1, v2, v3 are the eigenvalues of the traceless orbital strain operator V, and Rv2=Tr(V²)/6 is R², the squared half-splitting under H′.
-/

open Real

namespace StrainSplittingOfTheValenceBand

/-- With qx = (−u1 + √3·u2)/2, qy = (−u1 − √3·u2)/2 and qz = u1, the diagonal-strain term b(qx·exx + qy·eyy + qz·ezz) equals c1·u1 + c2·u2, where c1 = b(ezz − (exx + eyy)/2) and c2 = (√3/2)·b·(exx − eyy). -/
theorem diagonal_strain_term_in_two_components (exx eyy ezz bs u1 u2 c1 c2 : ℝ) (ec1 : c1 = bs * (ezz - (exx + eyy) / 2))
    (ec2 : c2 = √3 / 2 * bs * (exx - eyy)) :
    bs * (((-u1) + √3 * u2) / 2 * exx + ((-u1) - √3 * u2) / 2 * eyy + u1 * ezz) = c1 * u1 + c2 * u2 := by
  subst ec2 ec1
  ring

/-- With the strains of a uniaxial stress inserted and qz = −qx − qy, the term S₁₂·Xs common to the diagonal strains cancels, and the expression for H′ equals −(β/2)Σnᵢ²qᵢ − (η/2)·u3, where β = 2b(S₁₁ − S₁₂)·Xs and η = d·S₄₄·Xs/√3. The identity is stated for positive th, ph, sd, s12 and s44. -/
theorem s12_drops_out_of_uniaxial_stress_hamiltonian (bs ds Xs th ph sd s12 s44 u1 u2 u3 nx ny nz : ℝ) (hth : 0 < th) (hph : 0 < ph)
    (hsd : 0 < sd) (hs12 : 0 < s12) (hs44 : 0 < s44) (enx : nx = sin th * cos ph)
    (eny : ny = sin th * sin ph) (enz : nz = cos th) :
    (-bs) * Xs * (u1 * (s12 + sd * nx ^ 2) + u2 * (s12 + sd * ny ^ 2) + ((-u1) - u2) * (s12 + sd * nz ^ 2)) - ds / √3 * s44 * Xs / 2 * u3 = (-(2 * bs * sd * Xs)) / 2 * (nx ^ 2 * u1 + ny ^ 2 * u2 + nz ^ 2 * ((-u1) - u2)) - ds * s44 * Xs / √3 / 2 * u3 := by
  subst enz eny enx
  ring

/-- For eigenvalues v1, v2, v3 that sum to zero, the discriminant ((v1 − v2)(v2 − v3)(v3 − v1))² equals 27(4R⁶ − D²), where R² = Rv2 = (v1² + v2² + v3²)/6 and D = v1·v2·v3 is the determinant of V. -/
theorem discriminant_of_traceless_orbital_strain_operator (v1 v2 v3 Rv2 : ℝ) (ev3 : v3 = (-v1) - v2) (eRv2 : Rv2 = (v1 ^ 2 + v2 ^ 2 + v3 ^ 2) / 6) :
    ((v1 - v2) * (v2 - v3) * (v3 - v1)) ^ 2 = 27 * (4 * Rv2 ^ 3 - (v1 * v2 * v3) ^ 2) := by
  subst eRv2 ev3
  ring

end StrainSplittingOfTheValenceBand
